import Mathlib

/-!
# Observed rejection of boric acid by a membrane with concentration polarisation

Boric acid, treated as one uncharged solute, passes through a membrane in steady state behind a polarised film. The solute flux through the membrane is B times the concentration difference across it, and also J times the permeate concentration. J is the water flux, B the solute permeability and k the film's mass-transfer coefficient (diffusivity D divided by film thickness); B and k do not depend on J. The bulk concentration is cb, the permeate concentration is cp or cperm, and cfilm is the concentration in the film at distance z from its bulk edge towards the membrane. Ro = 1 − cperm/cb is the observed rejection, sJ = (J/B)·exp(−J/k) is the ratio Ro/(1 − Ro), and q = 1/k.
-/

open Real

namespace ObservedRejectionOfBoricAcidBy

/-- The exponential concentration profile in the film satisfies the steady-state balance: convective flux J·cfilm minus the diffusive term D·dc/dz equals the permeate solute flux J·cp. -/
theorem film_profile_satisfies_flux_balance (J D z cb cp cfilm : ℝ) (hJ : 0 < J) (hD : 0 < D) (hz : 0 < z) (hcb : 0 < cb)
    (hcp : 0 < cp) (ecfilm : cfilm = cp + (cb - cp) * exp (J * z / D)) :
    J * cfilm - D * deriv (fun z ↦ cp + (cb - cp) * exp (J * z / D)) z = J * cp := by
  subst ecfilm
  have hder : HasDerivAt (fun z ↦ cp + (cb - cp) * exp (J * z / D)) _ z :=
    ((((hasDerivAt_id' _).const_mul J).div_const D).exp.const_mul (cb - cp)).const_add cp
  rw [hder.deriv]
  field_simp
  ring

/-- With the observed rejection Ro = J/(J + B·exp(J/k)), the solute flux through the membrane, B·(cb − cperm)·exp(J/k), equals the solute flux J·cperm carried off in the permeate. -/
theorem rejection_formula_satisfies_membrane_balance (J B k cb Ro cperm : ℝ) (hJ : 0 < J) (hB : 0 < B) (hk : 0 < k) (hcb : 0 < cb)
    (eRo : Ro = J / (J + B * exp (J / k))) (ecperm : cperm = cb * (1 - Ro)) :
    B * (cb - cperm) * exp (J / k) = J * cperm := by
  subst ecperm eRo
  field_simp
  ring

/-- The derivative of the ratio (J/B)·exp(−J/k) with respect to the water flux J is the ratio itself times (1/J − 1/k). -/
theorem deriv_rejection_ratio_wrt_water_flux (J B k sJ : ℝ) (hJ : 0 < J) (hB : 0 < B) (hk : 0 < k) (esJ : sJ = J / B * exp ((-J) / k)) :
    deriv (fun J ↦ J / B * exp ((-J) / k)) J = sJ * (1 / J - 1 / k) := by
  subst esJ
  have hder : HasDerivAt (fun J ↦ J / B * exp ((-J) / k)) _ J :=
    ((hasDerivAt_id' _).div_const B).fun_mul ((hasDerivAt_id' _).fun_neg.div_const k).exp
  rw [hder.deriv]
  field_simp
  ring

/-- The derivative of the solute passage 1 − Ro with respect to the permeability B, taken at B = 0, is exp(J/k)/J. -/
theorem deriv_solute_passage_wrt_permeability_at_zero (J k : ℝ) (hJ : 0 < J) (hk : 0 < k) (hne : J + 0 * exp (J / k) ≠ 0) :
    deriv (fun B ↦ 1 - J / (J + B * exp (J / k))) 0 = exp (J / k) / J := by
  have hder : HasDerivAt (fun B ↦ 1 - J / (J + B * exp (J / k))) _ 0 :=
    ((hasDerivAt_const _ J).fun_div (((hasDerivAt_id' _).mul_const (exp (J / k))).const_add J) (by positivity)).const_sub 1
  rw [hder.deriv]
  field_simp
  ring

/-- The derivative of the observed rejection with respect to q = 1/k, taken at q = 0, is −B·J²/(J + B)². -/
theorem deriv_rejection_wrt_inverse_mass_transfer_at_zero (J B : ℝ) (hJ : 0 < J) (hB : 0 < B) :
    deriv (fun q ↦ J / (J + B * exp (J * q))) 0 = (-B) * J ^ 2 / (J + B) ^ 2 := by
  have hder : HasDerivAt (fun q ↦ J / (J + B * exp (J * q))) _ 0 :=
    (hasDerivAt_const _ J).fun_div ((((hasDerivAt_id' _).const_mul J).exp.const_mul B).const_add J) (by positivity)
  rw [hder.deriv]
  simp
  ring

end ObservedRejectionOfBoricAcidBy
